import Mathlib

/-!
# Strain energy and double-well free energy of a coherent alloy film

A film of a solute in a host crystal is a regular solution, held at the in-plane lattice parameter of the relaxed alloy with solute fraction s. The lattice parameter is taken as linear in composition, the elastic constants as independent of it, and the film relaxes freely along the growth direction. The strain energy per lattice site is then bb(z − s)², where z is the solute fraction of the layer and bb the strain-energy coefficient. ca and ca + d are two solute fractions, d being their difference.

Near the critical temperature T_c, the free energy per lattice site, without its constant and linear terms, is expanded to fourth order as −2·th·u² + (4/3)·q·u⁴. Here u is the solute fraction minus 1/2, q = k_B·T, and th = k_B·(T_c − T), which is positive below T_c.
-/

open Real

namespace StrainEnergyAndDoubleWellFree

/-- The strain energy bb(z − s)² is the sum of a regular-solution interaction term −bb·z(1 − z), a term linear in the solute fraction z, and a term independent of z. -/
theorem strain_energy_eq_interaction_add_linear_add_const (z s bb : ℝ) (hz : 0 < z) (hs : 0 < s) (hbb : 0 < bb) :
    bb * (z - s) ^ 2 = (-bb) * z * (1 - z) + bb * (1 - 2 * s) * z + bb * s ^ 2 := by
  ring

/-- Measured from the straight line through its values at the solute fractions ca and ca + d, the strain energy at z is −bb(z − ca)(ca + d − z). This expression does not contain s. -/
theorem strain_energy_sub_chord_eq (z ca d s bb : ℝ) (hz : 0 < z) (hca : 0 < ca) (hd : 0 < d) (hs : 0 < s) (hbb : 0 < bb) :
    bb * (z - s) ^ 2 - (bb * (ca - s) ^ 2 + (bb * (ca + d - s) ^ 2 - bb * (ca - s) ^ 2) * (z - ca) / d) = (-bb) * (z - ca) * (ca + d - z) := by
  field_simp
  ring

/-- The fourth-order free energy −2·th·u² + (4/3)·q·u⁴, raised by the constant 3·th²/(4q), equals the double-well form (4q/3)·(u² − 3·th/(4q))². -/
theorem quartic_free_energy_add_const_eq_double_well (q th u : ℝ) (hq : 0 < q) (hth : 0 < th) :
    (-2) * th * u ^ 2 + 4 * q * u ^ 4 / 3 + 3 * th ^ 2 / (4 * q) = 4 * q / 3 * (u ^ 2 - 3 * th / (4 * q)) ^ 2 := by
  field_simp
  ring

end StrainEnergyAndDoubleWellFree
